import Mathlib

/-!
# Lucky drift of holes in amorphous selenium

In a model of amorphous selenium, holes gain energy from an electric field and ionise on reaching a threshold energy. The band is parabolic, the mean free path is independent of energy, and all collisions emit or absorb phonons of a single energy, in the ratio (nb + 1) : nb. A hole starts from rest, flies ballistically until its first collision, and then drifts. A drifting hole relaxes with a constant probability per unit length along the field, the inverse of the energy relaxation length.

frc is the force on a hole (elementary charge times field magnitude), mfp the mean free path, mst the band mass, vel the speed, eph the phonon energy and nb the phonon occupation number. x is the threshold energy divided by frc · mfp, and r is the mean energy loss per collision, eph/(2 nb + 1), divided by the threshold energy.
-/

open Real

namespace LuckyDriftOfHolesInAmorphous

/-- The drift velocity times the kinetic energy, divided by the mean rate of energy loss to phonons, equals (2 nb + 1) · frc · mfp² / (2 eph). This is the energy relaxation length, and it contains neither the speed nor the mass of the hole. -/
theorem energy_relaxation_length_eq (frc mfp mst vel eph nb : ℝ) (hfrc : 0 < frc) (hmfp : 0 < mfp) (hmst : 0 < mst)
    (hvel : 0 < vel) (heph : 0 < eph) (hnb : 0 < nb)
    (hne : ((nb + 1) * eph - nb * eph) / (2 * nb + 1) * vel / mfp ≠ 0) :
    frc * mfp / (mst * vel) * (mst * vel ^ 2 / 2) / (((nb + 1) * eph - nb * eph) / (2 * nb + 1) * vel / mfp) = (2 * nb + 1) * frc * mfp ^ 2 / (2 * eph) := by
  field_simp
  ring

/-- For 2rx ≠ 1, the collision-free and lucky-drift terms of the probability that a hole starting from rest reaches the threshold combine into the single fraction (exp(−2rx²) − 2rx · exp(−x)) / (1 − 2rx). -/
theorem threshold_probability_eq_single_fraction (x r : ℝ) (hx : 0 < x) (hr : 0 < r) (hne : 1 - 2 * r * x ≠ 0) :
    exp (-x) + (exp ((-2) * r * x ^ 2) - exp (-x)) / (1 - 2 * r * x) = (exp ((-2) * r * x ^ 2) - 2 * r * x * exp (-x)) / (1 - 2 * r * x) := by
  simp only [Real.exp_add, Real.exp_sub, Real.exp_neg]
  field_simp
  ring

end LuckyDriftOfHolesInAmorphous
